# For Hermitian M, the thermal operator exp(−M) is a product exactly when M is non-interacting

Two quantum systems are jointly in the canonical thermal state of their total Hamiltonian, at a temperature that is finite and not zero. If they do not interact, their joint state is a product. Could an interaction also leave the state uncorrelated? For finite-dimensional, distinguishable systems, it could not.

Let $M=\beta\mathcal H$ be the total Hamiltonian $\mathcal H$ multiplied by a fixed inverse temperature $\beta\neq0$. The code treats the unnormalised operator $e^{-M}$. The density matrix $\rho$ follows by dividing by the trace: if $e^{-M}=A\otimes B$, then $\rho=(A/\operatorname{tr}A)\otimes(B/\operatorname{tr}B)$, and these two factors are the reduced states.

The finite types `m` and `n` label bases of the two parts, and pairs in `m × n` label the product basis.

```lean
import Mathlib

open Matrix
open scoped Kronecker ComplexOrder

namespace UncorrelatedThermalStates

noncomputable section

variable {m n : Type*} [Fintype m] [DecidableEq m] [Fintype n] [DecidableEq n]
```

## Hamiltonians without interaction

Non-interacting means $M=H\otimes1+1\otimes K$ with $H,K$ Hermitian. Here $H$ and $K$ are the local Hamiltonians, which also contain the factor $\beta$. In Lean, `⊗ₖ` is the Kronecker product, with entries $(A\otimes B)_{(i,j),(k,l)}=A_{ik}B_{jl}$, and `ᴴ` is the adjoint.

```lean
/-- A Hamiltonian of a composite system is non-interacting if it is a sum `H ⊗ 1 + 1 ⊗ K` of
Hermitian Hamiltonians of the two parts. -/
def NonInteracting (M : Matrix (m × n) (m × n) ℂ) : Prop :=
  ∃ (H : Matrix m m ℂ) (K : Matrix n n ℂ), H.IsHermitian ∧ K.IsHermitian ∧
    M = H ⊗ₖ (1 : Matrix n n ℂ) + (1 : Matrix m m ℂ) ⊗ₖ K
```

Energies are real, while the matrices are complex, so real spectra enter through a diagonal matrix $D_d=\operatorname{diag}(d_i)$.

```lean
/-- The complex diagonal matrix with the real entries `d`. -/
abbrev realDiag (d : m → ℝ) : Matrix m m ℂ := diagonal fun i => (d i : ℂ)
```

## Exponentials and spectra

A Hermitian matrix has the form $A=UD_dU^\dagger$ with $UU^\dagger=1$. If $A$ is positive definite, every $d_i>0$. Mathlib supplies the first fact as its spectral theorem and the second as a lemma on the eigenvalues of positive definite matrices.

```lean
/-- A Hermitian matrix `A` equals `U D Uᴴ` with `U` unitary and `D` diagonal with real diagonal
entries. For the same `U` and `D`, the diagonal entries of `D` are positive if the matrix is
positive definite. -/
theorem exists_diagonalisation {A : Matrix m m ℂ} (hA : A.IsHermitian) :
    ∃ (U : Matrix m m ℂ) (d : m → ℝ), U * Uᴴ = 1 ∧ A = U * realDiag d * Uᴴ ∧
      (A.PosDef → ∀ i, 0 < d i) := by
  refine ⟨hA.eigenvectorUnitary, hA.eigenvalues,
    mem_unitaryGroup_iff.mp hA.eigenvectorUnitary.2, ?_, fun h => h.eigenvalues_pos⟩
  have h := hA.spectral_theorem
  rw [Unitary.conjStarAlgAut_apply] at h
  exact h
```

Since $(UD_dU^\dagger)^k=UD_d^kU^\dagger$, summing the power series gives $e^{UD_dU^\dagger}=U\operatorname{diag}(e^{d_i})U^\dagger$.

```lean
/-- The exponential of a unitarily diagonalised matrix with real diagonal entries is obtained by
exponentiating those entries. -/
theorem exp_conj_diagonal (U : Matrix m m ℂ) (hU : U * Uᴴ = 1) (d : m → ℝ) :
    NormedSpace.exp (U * realDiag d * Uᴴ) = U * realDiag (fun i => Real.exp (d i)) * Uᴴ := by
  have hi : U⁻¹ = Uᴴ := inv_eq_right_inv hU
  have hu : IsUnit U := ⟨⟨U, Uᴴ, hU, mul_eq_one_comm.mp hU⟩, rfl⟩
  have he : NormedSpace.exp (fun i => (d i : ℂ)) = fun i => ((Real.exp (d i) : ℝ) : ℂ) := by
    funext i
    rw [Complex.ofReal_exp, Complex.exp_eq_exp_ℂ]
    exact NormedSpace.map_exp (Pi.evalRingHom (fun _ : m => ℂ) i) (continuous_apply i) _
  rw [← hi, Matrix.exp_conj _ _ hu, Matrix.exp_diagonal, he]
```

Now let $X=UD_aU^\dagger$ and $Y=VD_bV^\dagger$ have equal exponentials, and put $W=V^\dagger U$. Then
$$W_{ij}e^{a_j}=e^{b_i}W_{ij}.$$
Where $W_{ij}\ne0$, the real exponential gives $a_j=b_i$; where $W_{ij}=0$ there is nothing to show. These are the two branches of `by_cases`. Hence $WD_a=D_bW$, and the final `calc` reads
$$X=VWD_aU^\dagger=VD_bWU^\dagger=VD_bV^\dagger=Y.$$

```lean
/-- Two Hermitian matrices with the same exponential are equal. -/
theorem exp_injective_of_isHermitian {X Y : Matrix m m ℂ} (hX : X.IsHermitian)
    (hY : Y.IsHermitian) (h : NormedSpace.exp X = NormedSpace.exp Y) : X = Y := by
  obtain ⟨U, a, hU, hXe, -⟩ := exists_diagonalisation hX
  obtain ⟨V, b, hV, hYe, -⟩ := exists_diagonalisation hY
  have hU' : Uᴴ * U = 1 := mul_eq_one_comm.mp hU
  have hV' : Vᴴ * V = 1 := mul_eq_one_comm.mp hV
  rw [hXe, hYe, exp_conj_diagonal U hU, exp_conj_diagonal V hV] at h
  -- the overlap matrix of the eigenbases intertwines the exponentiated spectra
  have hW : Vᴴ * U * realDiag (fun i => Real.exp (a i)) =
      realDiag (fun i => Real.exp (b i)) * (Vᴴ * U) := by
    calc _ = Vᴴ * (U * realDiag (fun i => Real.exp (a i)) * Uᴴ) * U := by
          simp only [Matrix.mul_assoc, hU', Matrix.mul_one]
      _ = (Vᴴ * V) * realDiag (fun i => Real.exp (b i)) * (Vᴴ * U) := by
          rw [h]
          simp only [Matrix.mul_assoc]
      _ = _ := by rw [hV', Matrix.one_mul]
  -- hence it intertwines the spectra themselves
  have hW' : Vᴴ * U * realDiag a = realDiag b * (Vᴴ * U) := by
    ext i j
    have hij := congrFun (congrFun hW i) j
    rw [mul_diagonal, diagonal_mul] at hij ⊢
    by_cases h0 : (Vᴴ * U) i j = 0
    · rw [h0, zero_mul, mul_zero]
    · have hab : a j = b i := Real.exp_injective
        (Complex.ofReal_injective (mul_left_cancel₀ h0 (hij.trans (mul_comm _ _))))
      rw [hab, mul_comm]
  calc X = (V * Vᴴ) * (U * realDiag a * Uᴴ) := by rw [hV, Matrix.one_mul, ← hXe]
    _ = V * (Vᴴ * U * realDiag a) * Uᴴ := by simp only [Matrix.mul_assoc]
    _ = V * realDiag b * Vᴴ := by
        rw [hW']
        simp only [Matrix.mul_assoc, hU, Matrix.mul_one]
    _ = Y := hYe.symm
```

## Added energies, multiplied Boltzmann factors

With the same diagonalisations, for $X$ on the first part and $Y$ on the second,
$$X\otimes1+1\otimes Y=(U\otimes V)\operatorname{diag}(a_i+b_j)(U\otimes V)^\dagger.$$
Because $e^{a_i+b_j}=e^{a_i}e^{b_j}$, the exponential of this sum is $e^X\otimes e^Y$; this is `key`. Conversely, if $e^M=e^X\otimes e^Y$, then $M$ and the sum have the same exponential, so they are equal.

For two non-interacting parts in this model, one can therefore diagonalise the two small matrices separately and add their eigenvalues, without diagonalising the joint matrix.

```lean
/-- For Hermitian `M`, `X`, `Y`, the exponential of `M` is `exp X ⊗ exp Y` exactly when
`M = X ⊗ 1 + 1 ⊗ Y`. -/
theorem exp_eq_exp_kronecker_exp_iff {M : Matrix (m × n) (m × n) ℂ} {X : Matrix m m ℂ}
    {Y : Matrix n n ℂ} (hM : M.IsHermitian) (hX : X.IsHermitian) (hY : Y.IsHermitian) :
    NormedSpace.exp M = NormedSpace.exp X ⊗ₖ NormedSpace.exp Y ↔
      M = X ⊗ₖ (1 : Matrix n n ℂ) + (1 : Matrix m m ℂ) ⊗ₖ Y := by
  have hS : (X ⊗ₖ (1 : Matrix n n ℂ) + (1 : Matrix m m ℂ) ⊗ₖ Y).IsHermitian := by
    rw [IsHermitian, conjTranspose_add, conjTranspose_kronecker, conjTranspose_kronecker,
      hX.eq, hY.eq, conjTranspose_one, conjTranspose_one]
  have key : NormedSpace.exp (X ⊗ₖ (1 : Matrix n n ℂ) + (1 : Matrix m m ℂ) ⊗ₖ Y) =
      NormedSpace.exp X ⊗ₖ NormedSpace.exp Y := by
    obtain ⟨U, a, hU, hXe, -⟩ := exists_diagonalisation hX
    obtain ⟨V, b, hV, hYe, -⟩ := exists_diagonalisation hY
    have hUV : (U ⊗ₖ V) * (U ⊗ₖ V)ᴴ = 1 := by
      rw [conjTranspose_kronecker, ← mul_kronecker_mul, hU, hV, one_kronecker_one]
    have hd : realDiag (fun p : m × n => a p.1 + b p.2) =
        realDiag a ⊗ₖ (1 : Matrix n n ℂ) + (1 : Matrix m m ℂ) ⊗ₖ realDiag b := by
      ext ⟨i, j⟩ ⟨k, l⟩
      by_cases hik : i = k <;> by_cases hjl : j = l <;>
        simp [one_apply, kroneckerMap_apply, hik, hjl]
    -- the product eigenbasis diagonalises the sum, with added energies
    have hs : X ⊗ₖ (1 : Matrix n n ℂ) + (1 : Matrix m m ℂ) ⊗ₖ Y =
        (U ⊗ₖ V) * realDiag (fun p : m × n => a p.1 + b p.2) * (U ⊗ₖ V)ᴴ := by
      rw [hd, conjTranspose_kronecker, Matrix.mul_add, Matrix.add_mul]
      simp only [← mul_kronecker_mul, Matrix.mul_one, hU, hV, ← hXe, ← hYe]
    rw [hs, exp_conj_diagonal _ hUV, hXe, hYe, exp_conj_diagonal U hU, exp_conj_diagonal V hV,
      mul_kronecker_mul, mul_kronecker_mul, conjTranspose_kronecker,
      diagonal_kronecker_diagonal]
    simp only [realDiag, Real.exp_add, Complex.ofReal_mul]
  exact ⟨fun h => exp_injective_of_isHermitian hM hS (h.trans key.symm), fun h => by rw [h, key]⟩
```

## From arbitrary factors to local Hamiltonians

The factors $A,B$ need not be positive: both could carry a minus sign. But if $A$ is invertible, then $x^\dagger AA^\dagger x=\|A^\dagger x\|^2>0$ for $x\ne0$. So $AA^\dagger=UD_dU^\dagger$ with $d_i>0$, and $X=U\operatorname{diag}(\ln d_i)U^\dagger$ is a Hermitian logarithm.

```lean
/-- For an invertible matrix `A`, the positive matrix `A Aᴴ` is the exponential of a Hermitian
matrix. -/
theorem exists_log_mul_conjTranspose {A : Matrix m m ℂ} (hA : A.det ≠ 0) :
    ∃ X : Matrix m m ℂ, X.IsHermitian ∧ NormedSpace.exp X = A * Aᴴ := by
  have hP : (A * Aᴴ).PosDef := by
    refine posDef_iff_dotProduct_mulVec.mpr
      ⟨isHermitian_mul_conjTranspose_self A, fun x hx => ?_⟩
    have hdet : Aᴴ.det ≠ 0 := by
      rw [det_conjTranspose]
      exact star_ne_zero.mpr hA
    have hy : Aᴴ *ᵥ x ≠ 0 := fun h0 => hx (eq_zero_of_mulVec_eq_zero hdet h0)
    have hs : star (Aᴴ *ᵥ x) = star x ᵥ* A := by rw [star_mulVec, conjTranspose_conjTranspose]
    rw [← mulVec_mulVec, dotProduct_mulVec, ← hs]
    exact (dotProduct_star_self_nonneg _).lt_of_ne' (mt dotProduct_star_self_eq_zero.mp hy)
  obtain ⟨U, d, hU, hd, hpos⟩ := exists_diagonalisation hP.isHermitian
  refine ⟨U * realDiag (fun i => Real.log (d i)) * Uᴴ, ?_, ?_⟩
  · have hs : star (fun i => ((Real.log (d i) : ℝ) : ℂ)) =
        fun i => ((Real.log (d i) : ℝ) : ℂ) := funext fun i => Complex.conj_ofReal _
    rw [IsHermitian, conjTranspose_mul, conjTranspose_mul, conjTranspose_conjTranspose,
      diagonal_conjTranspose, hs, ← Matrix.mul_assoc]
  · rw [exp_conj_diagonal U hU]
    simp only [Real.exp_log (hpos hP _)]
    exact hd.symm
```

Suppose $e^{-M}=A\otimes B$. The left side is invertible, and
$$\det(A\otimes B)=(\det A)^{|n|}(\det B)^{|m|},$$
so both factors are invertible. The left side is also Hermitian, hence
$$e^{-2M}=(A\otimes B)(A\otimes B)^\dagger=AA^\dagger\otimes BB^\dagger=e^X\otimes e^Y.$$
The previous equivalence gives $-2M=X\otimes1+1\otimes Y$, so $H=-X/2$ and $K=-Y/2$. In the other direction, $e^{-M}=e^{-H}\otimes e^{-K}$. The statement asks only that $M$ be Hermitian and both parts nonempty; `A` and `B` are arbitrary complex matrices.

```lean
/-- For a Hermitian Hamiltonian `M` of two nonempty parts, `exp(-M)` is a product `A ⊗ B` of
some matrices if and only if `M` is non-interacting. -/
theorem exp_neg_eq_kronecker_iff [Nonempty m] [Nonempty n] {M : Matrix (m × n) (m × n) ℂ}
    (hM : M.IsHermitian) :
    (∃ (A : Matrix m m ℂ) (B : Matrix n n ℂ), NormedSpace.exp (-M) = A ⊗ₖ B) ↔
      NonInteracting M := by
  constructor
  · rintro ⟨A, B, h⟩
    have hdet : (A ⊗ₖ B).det ≠ 0 := by
      rw [← h]
      exact ((isUnit_iff_isUnit_det _).mp (Matrix.isUnit_exp (-M))).ne_zero
    have hA : A.det ≠ 0 := fun h0 => hdet (by
      rw [det_kronecker, h0, zero_pow Fintype.card_ne_zero, zero_mul])
    have hB : B.det ≠ 0 := fun h0 => hdet (by
      rw [det_kronecker, h0, zero_pow Fintype.card_ne_zero, mul_zero])
    obtain ⟨X, hX, hXe⟩ := exists_log_mul_conjTranspose hA
    obtain ⟨Y, hY, hYe⟩ := exists_log_mul_conjTranspose hB
    -- the thermal operator is Hermitian, so its square is its product with its adjoint,
    -- which has the positive factors `A Aᴴ` and `B Bᴴ`
    have hsq : NormedSpace.exp (-M + -M) = NormedSpace.exp X ⊗ₖ NormedSpace.exp Y := by
      have hH : (A ⊗ₖ B)ᴴ = A ⊗ₖ B := by
        rw [← h]
        exact hM.neg.exp.eq
      rw [Matrix.exp_add_of_commute _ _ (Commute.refl (-M)), h, hXe, hYe, mul_kronecker_mul,
        ← conjTranspose_kronecker, hH]
    have hs := (exp_eq_exp_kronecker_exp_iff (hM.neg.add hM.neg) hX hY).mp hsq
    refine ⟨(-(1 / 2) : ℝ) • X, (-(1 / 2) : ℝ) • Y, IsSelfAdjoint.smul (.all _) hX,
      IsSelfAdjoint.smul (.all _) hY, ?_⟩
    ext p q
    have hpq := congrFun (congrFun hs p) q
    simp only [Matrix.neg_apply, Matrix.add_apply, Matrix.smul_apply, kroneckerMap_apply,
      Complex.real_smul] at hpq ⊢
    push_cast
    linear_combination (-1 / 2) * hpq
  · rintro ⟨H, K, hH, hK, hs⟩
    refine ⟨_, _, (exp_eq_exp_kronecker_exp_iff hM.neg hH.neg hK.neg).mpr ?_⟩
    ext p q
    have hpq := congrFun (congrFun hs p) q
    simp only [Matrix.neg_apply, Matrix.add_apply, kroneckerMap_apply] at hpq ⊢
    linear_combination -hpq
```

## Two Ising spins

Take the Pauli matrix $Z=\operatorname{diag}(1,-1)$, with basis states numbered 0 and 1.

```lean
/-- The Pauli matrix `Z`. -/
def pauliZ : Matrix (Fin 2) (Fin 2) ℂ := !![1, 0; 0, -1]
```

Let $M=J\,Z\otimes Z$ with real $J\neq0$. This $J$ includes $\beta$, and its sign is opposite to the common convention $-JZ\otimes Z$. Without interaction, the diagonal energies would be $E_{ij}=H_{ii}+K_{jj}$, so $E_{00}+E_{11}-E_{01}-E_{10}=0$. Here that combination equals $4J$. The code reads off the four entries, and `linear_combination` forms the alternating sum.

In numbers, the normalised populations are $p_{00}=p_{11}=e^{-J}/(4\cosh J)$ and $p_{01}=p_{10}=e^{J}/(4\cosh J)$, whereas each spin alone has populations $1/2,1/2$, whose product is $1/4$.

```lean
/-- For two spins with real Ising coupling `J ≠ 0`, the thermal operator `exp(-J Z ⊗ Z)` is not
a product. -/
theorem ising_pair_correlated {J : ℝ} (hJ : J ≠ 0) :
    ¬ ∃ A B : Matrix (Fin 2) (Fin 2) ℂ,
      NormedSpace.exp (-(J • (pauliZ ⊗ₖ pauliZ))) = A ⊗ₖ B := by
  have hz : pauliZᴴ = pauliZ := by
    ext i j
    fin_cases i <;> fin_cases j <;> simp [pauliZ]
  have hzz : (pauliZ ⊗ₖ pauliZ).IsHermitian := by
    rw [IsHermitian, conjTranspose_kronecker, hz]
  rw [exp_neg_eq_kronecker_iff (IsSelfAdjoint.smul (.all J) hzz)]
  rintro ⟨H, K, -, -, h⟩
  -- the alternating sum of the four diagonal energies vanishes without interaction
  have e00 := congrFun (congrFun h (0, 0)) (0, 0)
  have e01 := congrFun (congrFun h (0, 1)) (0, 1)
  have e10 := congrFun (congrFun h (1, 0)) (1, 0)
  have e11 := congrFun (congrFun h (1, 1)) (1, 1)
  simp [pauliZ, kroneckerMap_apply] at e00 e01 e10 e11
  have hJ0 : (J : ℂ) = 0 := by linear_combination (e00 + e11 - e01 - e10) / 4
  exact hJ (Complex.ofReal_eq_zero.mp hJ0)

end

end UncorrelatedThermalStates
```

```lean
#print axioms UncorrelatedThermalStates.exp_neg_eq_kronecker_iff
#print axioms UncorrelatedThermalStates.ising_pair_correlated
```

```
'UncorrelatedThermalStates.exp_neg_eq_kronecker_iff' depends on axioms: [propext, Classical.choice, Quot.sound]
'UncorrelatedThermalStates.ising_pair_correlated' depends on axioms: [propext, Classical.choice, Quot.sound]
```
